import Mathlib

/-!
# Edge offset of a channelled implant in an off-cut wafer

Ions enter an off-cut wafer through a mask opening with a straight edge, in a uniform beam parallel to a crystal axis. The axis makes the angle d with the surface normal, in the plane perpendicular to the mask edge. In this plane, an ion's net displacement has independent Gaussian components: y along the axis, with mean L and standard deviation w, and one perpendicular to it, with mean zero and standard deviation s. The variance ratio is r = s²/w².

At depth z, the edge of the implanted column is where the concentration is half its value far inside the opening. Its offset is z·tan d plus a correction. The full correction is −r·tan d·(z/cos d − L)/(cos d·(1 + r·tan² d)). The first correction, for small s, is s²·tan d/cos d times the logarithmic slope of the axial profile at y = z/cos d. Up to a constant, the logarithm of this profile is −(y − L)²/(2w²).
-/

open Real

namespace EdgeOffsetOfAChannelledImplant

/-- For a Gaussian axial profile, the first correction to the edge offset at depth z equals −(s/w)²·(tan d/cos d)·(z/cos d − L). -/
theorem first_edge_correction_of_gaussian_axial_profile (s z L w d : ℝ) (hs : 0 < s) (hz : 0 < z) (hL : 0 < L) (hw : 0 < w) (hd : 0 < d)
    (hne : cos d ≠ 0) :
    s ^ 2 * tan d / cos d * deriv (fun y ↦ (-(y - L) ^ 2) / (2 * w ^ 2)) (z / cos d) = (-(s / w) ^ 2) * tan d / cos d * (z / cos d - L) := by
  have hder : HasDerivAt (fun y ↦ (-(y - L) ^ 2) / (2 * w ^ 2)) _ (z / cos d) :=
    (((hasDerivAt_id' _).sub_const L).fun_pow 2).fun_neg.div_const (2 * w ^ 2)
  rw [hder.deriv]
  ring

/-- The derivative of the full edge correction with respect to the variance ratio r, taken at r = 0, is −(tan d/cos d)·(z/cos d − L). -/
theorem deriv_full_edge_correction_at_zero_variance_ratio (z L d : ℝ) (hz : 0 < z) (hL : 0 < L) (hd : 0 < d)
    (hne : cos d * (1 + 0 * (tan d) ^ 2) ≠ 0) (hne1 : cos d ≠ 0) :
    deriv (fun r ↦ (-r) * tan d * (z / cos d - L) / (cos d * (1 + r * (tan d) ^ 2))) 0 = (-tan d) / cos d * (z / cos d - L) := by
  have hder : HasDerivAt (fun r ↦ (-r) * tan d * (z / cos d - L) / (cos d * (1 + r * (tan d) ^ 2))) _ 0 :=
    (((hasDerivAt_id' _).fun_neg.mul_const (tan d)).mul_const (z / cos d - L)).fun_div ((((hasDerivAt_id' _).mul_const ((tan d) ^ 2)).const_add 1).const_mul (cos d)) (by positivity)
  rw [hder.deriv]
  field_simp
  ring

end EdgeOffsetOfAChannelledImplant
